import Mathlib

/-!
# Drift-diffusion currents and the potential in a uniformly doped bar

A semiconductor in steady state obeys the drift-diffusion equations with Boltzmann statistics and the Einstein relation. Potentials are in units of the thermal voltage k_BT/q, densities in units of the intrinsic density, and x is position.

The first theorem takes the electrostatic potential ps = a1·x² and the exponential vp = exp(b1·x) of the hole quasi-Fermi potential b1·x, with positive constants a1 and b1. The hole density is exp(−ps)·vp.

The others concern a uniform bar of length Lb with constant net doping Cb (donors minus acceptors, here positive). Its ohmic contacts are at the applied potentials −Kc (x = 0) and +Kc (x = Lb). Both quasi-Fermi potentials equal phb = Kc·(2x/Lb − 1), and the electrostatic potential is psb = phb + arsinh(Cb/2). The electron current density is proportional to exp(psb) times the x-derivative of exp(−phb).
-/

open Real

namespace DriftDiffusionCurrentsAndThePotential

/-- For the quadratic potential ps and the exponential vp, the x-derivative of the hole density plus the hole density times the x-derivative of the potential equals exp(−ps) times the x-derivative of vp. -/
theorem hole_diffusion_add_drift_eq_exp_mul_deriv (x a1 b1 ps vp : ℝ) (hx : 0 < x) (ha1 : 0 < a1) (hb1 : 0 < b1) (eps : ps = a1 * x ^ 2)
    (evp : vp = exp (b1 * x)) :
    deriv (fun x ↦ exp (-(a1 * x ^ 2)) * exp (b1 * x)) x + exp (-ps) * vp * deriv (fun x ↦ a1 * x ^ 2) x = exp (-ps) * deriv (fun x ↦ exp (b1 * x)) x := by
  subst evp eps
  have hder1 : HasDerivAt (fun x ↦ exp (-(a1 * x ^ 2)) * exp (b1 * x)) _ x :=
    (((hasDerivAt_id' _).fun_pow 2).const_mul a1).fun_neg.exp.fun_mul ((hasDerivAt_id' _).const_mul b1).exp
  have hder2 : HasDerivAt (fun x ↦ a1 * x ^ 2) _ x :=
    ((hasDerivAt_id' _).fun_pow 2).const_mul a1
  have hder3 : HasDerivAt (fun x ↦ exp (b1 * x)) _ x :=
    ((hasDerivAt_id' _).const_mul b1).exp
  rw [hder1.deriv, hder2.deriv, hder3.deriv]
  ring

/-- In the uniform bar, exp(psb) times the x-derivative of exp(−phb) equals −(2·Kc/Lb)·exp(arsinh(Cb/2)), which does not depend on position. -/
theorem uniform_bar_electron_current_factor_eq_const (x Kc Lb Cb phb psb : ℝ) (hx : 0 < x) (hKc : 0 < Kc) (hLb : 0 < Lb) (hCb : 0 < Cb)
    (ephb : phb = Kc * (2 * x / Lb - 1)) (epsb : psb = phb + arsinh (Cb / 2)) :
    exp psb * deriv (fun x ↦ exp (-(Kc * (2 * x / Lb - 1)))) x = (-2) * Kc / Lb * exp (arsinh (Cb / 2)) := by
  subst epsb ephb
  have hder : HasDerivAt (fun x ↦ exp (-(Kc * (2 * x / Lb - 1)))) _ x :=
    (((((hasDerivAt_id' _).const_mul 2).div_const Lb).sub_const 1).const_mul Kc).fun_neg.exp
  rw [hder.deriv]
  simp only [Real.exp_add, Real.exp_sub, Real.exp_neg]
  field_simp

/-- At the contact x = 0, the electrostatic potential of the uniform bar is −Kc + arsinh(Cb/2). -/
theorem uniform_bar_potential_at_left_contact (Kc Lb Cb : ℝ) (hKc : 0 < Kc) (hLb : 0 < Lb) (hCb : 0 < Cb) :
    Kc * (2 * 0 / Lb - 1) + arsinh (Cb / 2) = (-Kc) + arsinh (Cb / 2) := by
  ring

/-- At the contact x = Lb, the electrostatic potential of the uniform bar is Kc + arsinh(Cb/2). -/
theorem uniform_bar_potential_at_right_contact (Kc Lb Cb : ℝ) (hKc : 0 < Kc) (hLb : 0 < Lb) (hCb : 0 < Cb) :
    Kc * (2 * Lb / Lb - 1) + arsinh (Cb / 2) = Kc + arsinh (Cb / 2) := by
  field_simp
  ring

end DriftDiffusionCurrentsAndThePotential
